import Mathlib

/-!
# Common field error in streamer inception in carbon dioxide

Two spheres of different radii, i = 1, 2, each face a plane in CO₂. Their surface fields Eᵢ at streamer inception determine k and E_c in the net ionisation coefficient k(E − E_c). On the axis, the field falls as the inverse square of the distance from the sphere's centre. One electron starts an avalanche where E = E_c, and it runs to the sphere. At inception, the avalanche's electrons, taken as a point charge, produce the field Eᵢ at the diffusion radius r_d. Here r_d² = 4∫D dt, the drift speed is μE, and D/μ is a fixed constant.

The symbols p1 and p2 are the slopes d ln k/d ln E_c for spheres 1 and 2 at fixed Eᵢ, taken as positive and unequal. To first order, relative errors εᵢ in Eᵢ, y in E_c and z in k obey z = pᵢy − (pᵢ + 1)εᵢ for both spheres.
-/

open Real

namespace CommonFieldErrorInStreamerInception

/-- For an equal small relative error in both surface fields, the ratio of the first-order relative error in E_c to that common error is 1. -/
theorem threshold_field_error_ratio_eq_one (p1 p2 : ℝ) (hp1 : 0 < p1) (hp2 : 0 < p2) (hne : p1 - p2 ≠ 0) :
    (p1 + 1 - (p2 + 1)) / (p1 - p2) = 1 := by
  field_simp
  ring

/-- For an equal small relative error in both surface fields, the ratio of the first-order relative error in k to that common error is −1. -/
theorem ionisation_slope_error_ratio_eq_neg_one (p1 p2 : ℝ) (hp1 : 0 < p1) (hp2 : 0 < p2) (hne : p1 - p2 ≠ 0) :
    (p2 * (p1 + 1) - p1 * (p2 + 1)) / (p1 - p2) = -1 := by
  field_simp
  ring

end CommonFieldErrorInStreamerInception
